import Mathlib

/-!
# Migration length of an adsorbed molecule on a stepped surface

A dilute adsorbate makes nearest-neighbour hops of length a1 until it desorbs. Without steps its total hop rate is km, its diffusion coefficient is D = km·a1²/4 and its migration length is L = √(Dτ), with τ the mean residence time. Parallel steps bound terraces of n rows of sites. An extra barrier Δ multiplies the rate of crossing a step by q = exp(−Δ/(k_B·T)). All sites bind equally, and arrival is equally probable in every row.

The migration length L⊥ is defined by L⊥² = ⟨X²⟩/2, where X is the displacement perpendicular to the steps before desorption. For L much longer than the terrace width, the rate equations give n·L⊥²/L² = n − 1 + q − (1 − q)²(n − 1)/(1 + q(n − 1)), taken here as a premise. Thus L⊥/L = 1/√(1 + w0), with w0 = (1/q − 1)/n. The expansion parameter x scales w0.
-/

open Real

namespace MigrationLengthOfAnAdsorbedMolecule

/-- The expression for n·L⊥²/L² at migration lengths much longer than the terrace width, n − 1 + q − (1 − q)²(n − 1)/(1 + q(n − 1)), equals q·n²/(1 + q(n − 1)). -/
theorem perpendicular_length_limit_closed_form (n q : ℝ) (hn : 0 < n) (hq : 0 < q) (hne : 1 + q * (n - 1) ≠ 0) :
    n - 1 + q - (1 - q) ^ 2 * (n - 1) / (1 + q * (n - 1)) = q * n ^ 2 / (1 + q * (n - 1)) := by
  grind

/-- The derivative of 1/√(1 + x·w0) with respect to x at x = 0 is −w0/2. This is the first-order correction to L⊥/L due to the step barrier. -/
theorem perpendicular_length_first_order_correction (w0 : ℝ) (hw0 : 0 < w0) (hne : √(1 + 0 * w0) ≠ 0) :
    deriv (fun x ↦ 1 / √(1 + x * w0)) 0 = (-w0) / 2 := by
  have hder : HasDerivAt (fun x ↦ 1 / √(1 + x * w0)) _ 0 :=
    (hasDerivAt_const _ 1).fun_div ((((hasDerivAt_id' _).mul_const w0).const_add 1).sqrt (by positivity)) (by positivity)
  rw [hder.deriv]
  simp
  ring

/-- On a triangular net with steps along close-packed rows, the contributions to the diffusion coefficient along the steps are km·a1²/6 from hops within a row and (km·a1²/12)(n − 1 + q)/n from hops between rows. Their sum equals the step-free value km·a1²/4 times 1 − (1 − q)/(3n). -/
theorem diffusion_coefficient_along_steps_triangular_net (n q a1 km : ℝ) (hn : 0 < n) (hq : 0 < q) (ha1 : 0 < a1) (hkm : 0 < km) :
    km * a1 ^ 2 / 6 + km * a1 ^ 2 / 12 * (n - 1 + q) / n = km * a1 ^ 2 / 4 * (1 - (1 - q) / (3 * n)) := by
  field_simp
  ring

end MigrationLengthOfAnAdsorbedMolecule
